import Mathlib

/-!
# Temperature dependence of competitive Langmuir adsorption

Two species A and B adsorb intact, each on one site, and compete for equivalent sites in adsorption equilibrium at fixed pressures. The temperature is tau and the gas constant is Rs, both positive. The molar adsorption enthalpies ha of A and hb of B, negative when heat is released, do not depend on temperature or coverage. The dimensionless products of adsorption constant and pressure are xa for A and xb for B. They follow the van 't Hoff form with positive, temperature-independent prefactors ya and yb, which include the pressures. The fractions of sites covered by A and B are ca and cb, and hbar1 = ca·ha + cb·hb is the mean adsorption enthalpy per mole of sites, with vacant sites counted as zero.
-/

open Real

namespace TemperatureDependenceOfCompetitiveLangmuirAdsorption

/-- The temperature derivative of ln(1 + xa + xb), multiplied by the gas constant and the square of the temperature, equals the mean adsorption enthalpy hbar1. -/
theorem temperature_derivative_of_log_site_sum_eq_mean_enthalpy (tau Rs ya yb ha hb xa xb ca cb hbar1 : ℝ) (htau : 0 < tau) (hRs : 0 < Rs) (hya : 0 < ya)
    (hyb : 0 < yb) (exa : xa = ya * exp ((-ha) / (Rs * tau)))
    (exb : xb = yb * exp ((-hb) / (Rs * tau))) (eca : ca = xa / (1 + xa + xb))
    (ecb : cb = xb / (1 + xa + xb)) (ehbar1 : hbar1 = ca * ha + cb * hb) :
    Rs * tau ^ 2 * deriv (fun tau ↦ log (1 + ya * exp ((-ha) / (Rs * tau)) + yb * exp ((-hb) / (Rs * tau)))) tau = hbar1 := by
  subst ehbar1 ecb eca exb exa
  have hder : HasDerivAt (fun tau ↦ log (1 + ya * exp ((-ha) / (Rs * tau)) + yb * exp ((-hb) / (Rs * tau)))) _ tau :=
    (((((hasDerivAt_const _ (-ha)).fun_div ((hasDerivAt_id' _).const_mul Rs) (by positivity)).exp.const_mul ya).const_add 1).fun_add (((hasDerivAt_const _ (-hb)).fun_div ((hasDerivAt_id' _).const_mul Rs) (by positivity)).exp.const_mul yb)).log (by positivity)
  rw [hder.deriv]
  field_simp
  ring

/-- The temperature derivative of the coverage of A equals this coverage times the difference between the adsorption enthalpy of A and the mean adsorption enthalpy, divided by the gas constant times the square of the temperature. -/
theorem temperature_derivative_of_coverage_a (tau Rs ya yb ha hb xa xb ca cb hbar1 : ℝ) (htau : 0 < tau) (hRs : 0 < Rs) (hya : 0 < ya)
    (hyb : 0 < yb) (exa : xa = ya * exp ((-ha) / (Rs * tau)))
    (exb : xb = yb * exp ((-hb) / (Rs * tau))) (eca : ca = xa / (1 + xa + xb))
    (ecb : cb = xb / (1 + xa + xb)) (ehbar1 : hbar1 = ca * ha + cb * hb) :
    deriv (fun tau ↦ ya * exp ((-ha) / (Rs * tau)) / (1 + ya * exp ((-ha) / (Rs * tau)) + yb * exp ((-hb) / (Rs * tau)))) tau = ca * (ha - hbar1) / (Rs * tau ^ 2) := by
  subst ehbar1 ecb eca exb exa
  have hder : HasDerivAt (fun tau ↦ ya * exp ((-ha) / (Rs * tau)) / (1 + ya * exp ((-ha) / (Rs * tau)) + yb * exp ((-hb) / (Rs * tau)))) _ tau :=
    (((hasDerivAt_const _ (-ha)).fun_div ((hasDerivAt_id' _).const_mul Rs) (by positivity)).exp.const_mul ya).fun_div (((((hasDerivAt_const _ (-ha)).fun_div ((hasDerivAt_id' _).const_mul Rs) (by positivity)).exp.const_mul ya).const_add 1).fun_add (((hasDerivAt_const _ (-hb)).fun_div ((hasDerivAt_id' _).const_mul Rs) (by positivity)).exp.const_mul yb)) (by positivity)
  rw [hder.deriv]
  field_simp
  ring

end TemperatureDependenceOfCompetitiveLangmuirAdsorption
